import Mathlib

/-!
# Two identities for the hard thermal loop polarisation tensor

A plasma of massless electrons and positrons at temperature T and zero chemical potential responds linearly, at one loop, to a weak electromagnetic field (ħ = c = k_B = 1). The field has frequency w and wave number k, so K² = w² − k². A particle has momentum p of magnitude y; u is the cosine of the angle between p and the wave vector, and vK = w − k·u. For w, k ≪ T, the polarisation tensor is fixed by its time component Π₀₀ = m_D²(1 − x·Ls/2) and its transverse function Π_T = (m_D²/2)(x² + x(1 − x²)·Ls/2). Here x = w/k, m_D² = e²T²/3 is the squared Debye mass, and Ls stands for ln((x + 1)/(x − 1)). In the theorems all variables are real, and Ls is an arbitrary positive number.
-/

open Real

namespace TwoIdentitiesForTheHardThermal

/-- For positive y, w, k and u, the factor vK + K²/(2y) of the loop denominator, recoil term included, equals ((y + w)² − r²)/(2y). Here r² = y² + k² + 2yku is the squared magnitude of the sum of the particle momentum and the wave vector. -/
theorem loop_denominator_factor_as_difference_of_squares (y w k u vK : ℝ) (hy : 0 < y) (hw : 0 < w) (hk : 0 < k) (hu : 0 < u)
    (evK : vK = w - k * u) :
    vK + (w ^ 2 - k ^ 2) / (2 * y) = ((y + w) ^ 2 - (y ^ 2 + k ^ 2 + 2 * y * k * u)) / (2 * y) := by
  subst evK
  field_simp
  ring

/-- For positive x and Ls, the expressions for Π₀₀ and Π_T satisfy the trace relation (1 − x²)Π₀₀ + 2Π_T = m_D², written here divided by m_D². -/
theorem polarisation_components_satisfy_trace_relation (x Ls : ℝ) (hx : 0 < x) (hLs : 0 < Ls) :
    (1 - x ^ 2) * (1 - x * Ls / 2) + (x ^ 2 + x * (1 - x ^ 2) * Ls / 2) = 1 := by
  ring

end TwoIdentitiesForTheHardThermal
